import Mathlib

/-!
# Gibbs ensemble: logarithmic volume variable and van der Waals pressures

In the Gibbs ensemble, two boxes at temperature T exchange particles and volume, with V₁ + V₂ fixed. Coexistence requires equal pressures. In the first theorem, Vt = V₁ + V₂ and lam = ln(V₁/V₂), so V₁ = Vt/(1 + exp(−lam)).

The other theorems take a van der Waals fluid with attraction parameter a, excluded volume b per particle, and th = a/(bkT), where k is Boltzmann's constant. In the second, Vt is the volume of one box holding n particles, and x = bn. Its free energy F is assumed to satisfy bF/(kT) = x(ln(x/(Vt − x)) − 1) − th·x²/Vt, up to a volume-independent term. The pressure is P = −∂F/∂Vt, and bP/(kT) is called the reduced pressure. In the third, x and y are the reduced densities bρ of the two boxes, ρ being the number density.
-/

open Real

namespace GibbsEnsembleLogarithmicVolumeVariableAnd

/-- At fixed total volume Vt > 0, the derivative of V₁ = Vt/(1 + exp(−lam)) with respect to lam is V₁V₂/Vt, where V₂ = Vt − V₁. -/
theorem box_volume_deriv_wrt_log_volume_ratio (lam Vt : ℝ) (hVt : 0 < Vt) :
    deriv (fun lam ↦ Vt / (1 + exp (-lam))) lam = Vt / (1 + exp (-lam)) * (Vt - Vt / (1 + exp (-lam))) / Vt := by
  have hder : HasDerivAt (fun lam ↦ Vt / (1 + exp (-lam))) _ lam :=
    (hasDerivAt_const _ Vt).fun_div ((hasDerivAt_id' _).fun_neg.exp.const_add 1) (by positivity)
  rw [hder.deriv]
  field_simp
  ring

/-- At fixed x and th, minus the derivative of the scaled van der Waals free energy with respect to the box volume Vt is the reduced pressure (x/Vt)/(1 − x/Vt) − th·(x/Vt)². Here x, Vt and th are positive and Vt ≠ x. -/
theorem van_der_waals_pressure_from_free_energy (x Vt th : ℝ) (hx : 0 < x) (hVt : 0 < Vt) (hth : 0 < th) (hne : Vt - x ≠ 0)
    (hne1 : 1 - x / Vt ≠ 0) :
    -deriv (fun Vt ↦ x * (log (x / (Vt - x)) - 1) - th * x ^ 2 / Vt) Vt = x / Vt / (1 - x / Vt) - th * (x / Vt) ^ 2 := by
  have hder : HasDerivAt (fun Vt ↦ x * (log (x / (Vt - x)) - 1) - th * x ^ 2 / Vt) _ Vt :=
    (((((hasDerivAt_const _ x).fun_div ((hasDerivAt_id' _).sub_const x) hne).log (by positivity)).sub_const 1).const_mul x).fun_sub ((hasDerivAt_const _ (th * x ^ 2)).fun_div (hasDerivAt_id' _) (by positivity))
  rw [hder.deriv]
  field_simp
  ring

/-- For th > 0 and positive reduced densities x and y, both different from 1, the reduced van der Waals pressure at x minus that at y equals (x − y)(1 − th(1 − x)(1 − y)(x + y))/((1 − x)(1 − y)). -/
theorem van_der_waals_pressure_difference_factorization (x y th : ℝ) (hx : 0 < x) (hy : 0 < y) (hth : 0 < th) (hne : 1 - x ≠ 0)
    (hne1 : 1 - y ≠ 0) (hne2 : (1 - x) * (1 - y) ≠ 0) :
    x / (1 - x) - th * x ^ 2 - (y / (1 - y) - th * y ^ 2) = (x - y) * (1 - th * (1 - x) * (1 - y) * (x + y)) / ((1 - x) * (1 - y)) := by
  field_simp
  ring

end GibbsEnsembleLogarithmicVolumeVariableAnd
